import Mathlib

/-!
# Quasi-steady growth of a base-poisoned skin in a chemically amplified resist

Airborne base enters an exposed resist and neutralises its immobile acid instantly, one for one, leaving an acid-free skin. Transport is one-dimensional, with gas transfer to the surface, partition equilibrium there and Fickian diffusion inside. The quasi-steady approximation takes the free-base density as linear in depth, Kx·nx·(sx − x)/(sx + lx), vanishing at the front.

Here x is the depth below the surface, sx the skin thickness and tx the delay since exposure. The constants are the ambient base number density nx, the initial acid number density ax, the gas transfer coefficient gx (a velocity), the film-to-gas partition coefficient Kx and the base diffusivity Dx. The length lx = Kx·Dx/gx is the skin thickness at which the gas resistance 1/gx equals the skin resistance sx/(Kx·Dx). The ratio u = Kx·nx/ax compares equilibrium dissolved base with acid. All these quantities are positive, and fluxes count positive into the film.
-/

open Real

namespace QuasiSteadyGrowthOfABase

/-- For the linear profile, the diffusive flux at the surface equals the gas-transfer flux: gx times the difference between nx and the surface gas density, which is the film's surface density divided by Kx. -/
theorem linear_profile_balances_surface_flux (sx Dx Kx nx gx : ℝ) (hsx : 0 < sx) (hDx : 0 < Dx) (hKx : 0 < Kx) (hnx : 0 < nx)
    (hgx : 0 < gx) :
    (-Dx) * deriv (fun x ↦ Kx * nx * (sx - x) / (sx + Kx * Dx / gx)) 0 = gx * (nx - Kx * nx * (sx - 0) / (sx + Kx * Dx / gx) / Kx) := by
  have hder : HasDerivAt (fun x ↦ Kx * nx * (sx - x) / (sx + Kx * Dx / gx)) _ 0 :=
    (((hasDerivAt_id' _).const_sub sx).const_mul (Kx * nx)).div_const (sx + Kx * Dx / gx)
  rw [hder.deriv]
  field_simp
  ring

/-- At the surface, the linear profile minus lx times its depth derivative equals the equilibrium dissolved density Kx·nx. -/
theorem linear_profile_satisfies_surface_condition (sx lx Kx nx : ℝ) (hsx : 0 < sx) (hlx : 0 < lx) (hKx : 0 < Kx) (hnx : 0 < nx) :
    Kx * nx * (sx - 0) / (sx + lx) - lx * deriv (fun x ↦ Kx * nx * (sx - x) / (sx + lx)) 0 = Kx * nx := by
  have hder : HasDerivAt (fun x ↦ Kx * nx * (sx - x) / (sx + lx)) _ 0 :=
    (((hasDerivAt_id' _).const_sub sx).const_mul (Kx * nx)).div_const (sx + lx)
  rw [hder.deriv]
  field_simp
  ring

/-- The diffusive flux of the linear profile is independent of depth and equals the ambient base density divided by the sum of the gas and skin resistances. -/
theorem flux_eq_ambient_density_div_total_resistance (x sx Dx Kx nx gx : ℝ) (hx : 0 < x) (hsx : 0 < sx) (hDx : 0 < Dx) (hKx : 0 < Kx)
    (hnx : 0 < nx) (hgx : 0 < gx) :
    (-Dx) * deriv (fun x ↦ Kx * nx * (sx - x) / (sx + Kx * Dx / gx)) x = nx / (1 / gx + sx / (Kx * Dx)) := by
  have hder : HasDerivAt (fun x ↦ Kx * nx * (sx - x) / (sx + Kx * Dx / gx)) _ x :=
    (((hasDerivAt_id' _).const_sub sx).const_mul (Kx * nx)).div_const (sx + Kx * Dx / gx)
  rw [hder.deriv]
  field_simp
  ring

/-- For the skin depth d = √(lx² + 2·Kx·Dx·nx·tx/ax) − lx, with lx = Kx·Dx/gx, the acid density times the front speed equals the quasi-steady flux nx/(1/gx + d/(Kx·Dx)). The total resistance in the denominator is assumed nonzero. -/
theorem linear_parabolic_depth_satisfies_front_condition (Dx Kx nx gx ax tx : ℝ) (hDx : 0 < Dx) (hKx : 0 < Kx) (hnx : 0 < nx) (hgx : 0 < gx)
    (hax : 0 < ax) (htx : 0 < tx)
    (hne : 1 / gx + (√((Kx * Dx / gx) ^ 2 + 2 * Kx * Dx * nx * tx / ax) - Kx * Dx / gx) / (Kx * Dx) ≠ 0) :
    ax * deriv (fun tx ↦ √((Kx * Dx / gx) ^ 2 + 2 * Kx * Dx * nx * tx / ax) - Kx * Dx / gx) tx = nx / (1 / gx + (√((Kx * Dx / gx) ^ 2 + 2 * Kx * Dx * nx * tx / ax) - Kx * Dx / gx) / (Kx * Dx)) := by
  have hder : HasDerivAt (fun tx ↦ √((Kx * Dx / gx) ^ 2 + 2 * Kx * Dx * nx * tx / ax) - Kx * Dx / gx) _ tx :=
    (((((hasDerivAt_id' _).const_mul (2 * Kx * Dx * nx)).div_const ax).const_add ((Kx * Dx / gx) ^ 2)).sqrt (by positivity)).sub_const (Kx * Dx / gx)
  rw [hder.deriv]
  field_simp
  ring

/-- At fixed depth x, the derivative of the linear profile with respect to the skin thickness sx is Kx·nx·(x + lx)/(sx + lx)². -/
theorem linear_profile_deriv_skin_thickness (x sx lx Kx nx : ℝ) (hx : 0 < x) (hsx : 0 < sx) (hlx : 0 < lx) (hKx : 0 < Kx)
    (hnx : 0 < nx) :
    deriv (fun sx ↦ Kx * nx * (sx - x) / (sx + lx)) sx = Kx * nx * (x + lx) / (sx + lx) ^ 2 := by
  have hder : HasDerivAt (fun sx ↦ Kx * nx * (sx - x) / (sx + lx)) _ sx :=
    (((hasDerivAt_id' _).sub_const x).const_mul (Kx * nx)).fun_div ((hasDerivAt_id' _).add_const lx) (by positivity)
  rw [hder.deriv]
  ring

/-- The expression sx²·(sx + 3·lx)/(sx + lx), which occurs in the base content of the linear profile weighted by x + lx, factors into the linear-parabolic form sx² + 2·lx·sx times 1 − 2·lx²/((sx + lx)·(sx + 2·lx)). -/
theorem weighted_base_content_factorization (sx lx : ℝ) (hsx : 0 < sx) (hlx : 0 < lx) :
    sx ^ 2 * (sx + 3 * lx) / (sx + lx) = (sx ^ 2 + 2 * lx * sx) * (1 - 2 * lx ^ 2 / ((sx + lx) * (sx + 2 * lx))) := by
  field_simp
  ring

/-- The relative amount by which a depth decreases when divided by the factor 1 + u/3, namely 1 − 1/(1 + u/3), equals u/(3 + u). -/
theorem relative_difference_from_depth_factor (u : ℝ) (hu : 0 < u) :
    1 - 1 / (1 + u / 3) = u / (3 + u) := by
  field_simp
  ring

end QuasiSteadyGrowthOfABase
